import Mathlib

/-!
# Double-layer repulsion between a sphere and a plate beyond linear superposition

A sphere faces a plate across a 1:1 electrolyte. The premises are linearised Poisson–Boltzmann theory, the Derjaguin relation, nonretarded attraction with energy per area −AA/(12π·hh²), and surface charges linear in surface potential.

hh is the gap, k the inverse Debye length, x = k·hh, uu = exp(−k·hh), ee the liquid's absolute permittivity, AA the Hamaker constant. p1, p2 are the isolated potentials of sphere and plate, s1, s2 their reflection coefficients, Cs1 the sphere's regulation capacitance per area. Between parallel plates the potential at position z is am1·exp(−k·z) + am2·exp(−k·(hh−z)); Psym is the double-layer pressure, Wsym its energy per area. k0sym is the threshold of k for net repulsion under linear superposition (s1 = s2 = 0). bsym = (s1·p2/p1 + s2·p1/p2)/2 is the reflection parameter. With a scale factor lam, lam·d0 replaces bsym and lam·et replaces s1·s2. The theorems assume positive potentials and reflection coefficients.
-/

open Real

namespace DoubleLayerRepulsionBetweenASphere

/-- For x > 0, the gap dependence g₀(x) = (exp(2)/4)·x²·exp(−x) of the ratio of repulsion to attraction under superposition has the logarithmic derivative 2/x − 1. -/
theorem log_derivative_of_superposition_profile (x : ℝ) (hx : 0 < x) :
    deriv (fun x ↦ log (exp 2 / 4 * x ^ 2 * exp (-x))) x = 2 / x - 1 := by
  have hder : HasDerivAt (fun x ↦ log (exp 2 / 4 * x ^ 2 * exp (-x))) _ x :=
    ((((hasDerivAt_id' _).fun_pow 2).const_mul (exp 2 / 4)).fun_mul (hasDerivAt_id' _).fun_neg.exp).log (by positivity)
  rw [hder.deriv]
  field_simp
  ring

/-- A surface with regulation capacitance Cs1 = ee·k·(1 − s1)/(1 + s1) has the reflection coefficient (ee·k − Cs1)/(ee·k + Cs1) = s1. -/
theorem reflection_coefficient_from_regulation_capacitance (k ee s1 Cs1 : ℝ) (hk : 0 < k) (hee : 0 < ee) (hs1 : 0 < s1) (hne : ee * k + Cs1 ≠ 0)
    (eCs1 : Cs1 = ee * k * (1 - s1) / (1 + s1)) :
    (ee * k - Cs1) / (ee * k + Cs1) = s1 := by
  subst eCs1
  field_simp
  ring

/-- Inserting the amplitudes am1 and am2 of two charge-regulating surfaces into the pressure 2·ee·k²·am1·am2·uu gives the closed form Psym in terms of the isolated potentials and the reflection coefficients. -/
theorem pressure_from_reflected_amplitudes (k hh ee p1 p2 s1 s2 uu Psym am1 am2 : ℝ) (hk : 0 < k) (hhh : 0 < hh) (hee : 0 < ee)
    (hp1 : 0 < p1) (hp2 : 0 < p2) (hs1 : 0 < s1) (hs2 : 0 < s2)
    (hne : (1 - s1 * s2 * uu ^ 2) ^ 2 ≠ 0) (hne1 : 1 - s1 * s2 * uu ^ 2 ≠ 0)
    (euu : uu = exp ((-k) * hh))
    (ePsym : Psym = 2 * ee * k ^ 2 * uu * (p1 * p2 * (1 + s1 * s2 * uu ^ 2) + (s1 * p2 ^ 2 + s2 * p1 ^ 2) * uu) / (1 - s1 * s2 * uu ^ 2) ^ 2)
    (eam1 : am1 = (p1 + s1 * uu * p2) / (1 - s1 * s2 * uu ^ 2))
    (eam2 : am2 = (p2 + s2 * uu * p1) / (1 - s1 * s2 * uu ^ 2)) :
    2 * ee * k ^ 2 * am1 * am2 * uu = Psym := by
  subst eam2 eam1 ePsym euu
  field_simp
  ring

/-- Minus the derivative of the closed-form double-layer energy per area with respect to the gap hh equals the pressure Psym. -/
theorem pressure_eq_neg_gap_derivative_of_energy (k hh ee p1 p2 s1 s2 uu Psym : ℝ) (hk : 0 < k) (hhh : 0 < hh) (hee : 0 < ee)
    (hp1 : 0 < p1) (hp2 : 0 < p2) (hs1 : 0 < s1) (hs2 : 0 < s2)
    (hne : (1 - s1 * s2 * uu ^ 2) ^ 2 ≠ 0) (hne1 : 1 - s1 * s2 * (exp ((-k) * hh)) ^ 2 ≠ 0)
    (euu : uu = exp ((-k) * hh))
    (ePsym : Psym = 2 * ee * k ^ 2 * uu * (p1 * p2 * (1 + s1 * s2 * uu ^ 2) + (s1 * p2 ^ 2 + s2 * p1 ^ 2) * uu) / (1 - s1 * s2 * uu ^ 2) ^ 2) :
    -deriv (fun hh ↦ ee * k * (2 * p1 * p2 * exp ((-k) * hh) + (s1 * p2 ^ 2 + s2 * p1 ^ 2) * (exp ((-k) * hh)) ^ 2) / (1 - s1 * s2 * (exp ((-k) * hh)) ^ 2)) hh = Psym := by
  subst ePsym euu
  have hder : HasDerivAt (fun hh ↦ ee * k * (2 * p1 * p2 * exp ((-k) * hh) + (s1 * p2 ^ 2 + s2 * p1 ^ 2) * (exp ((-k) * hh)) ^ 2) / (1 - s1 * s2 * (exp ((-k) * hh)) ^ 2)) _ hh :=
    (((((hasDerivAt_id' _).const_mul (-k)).exp.const_mul (2 * p1 * p2)).fun_add ((((hasDerivAt_id' _).const_mul (-k)).exp.fun_pow 2).const_mul (s1 * p2 ^ 2 + s2 * p1 ^ 2))).const_mul (ee * k)).fun_div (((((hasDerivAt_id' _).const_mul (-k)).exp.fun_pow 2).const_mul (s1 * s2)).const_sub 1) hne1
  rw [hder.deriv]
  ring

/-- With k0sym = 96π·ee·p1·p2/(exp(2)·AA), the ratio 12π·hh²·Wsym/AA of double-layer force to attraction equals the superposition ratio (k0sym/k)·(exp(2)/4)·(k·hh)²·uu times the correction factor (1 + bsym·uu)/(1 − s1·s2·uu²). -/
theorem force_ratio_factorisation (k hh ee p1 p2 AA s1 s2 uu Wsym bsym k0sym : ℝ) (hk : 0 < k) (hhh : 0 < hh)
    (hee : 0 < ee) (hp1 : 0 < p1) (hp2 : 0 < p2) (hAA : 0 < AA) (hs1 : 0 < s1) (hs2 : 0 < s2)
    (hne : 1 - s1 * s2 * uu ^ 2 ≠ 0) (euu : uu = exp ((-k) * hh))
    (eWsym : Wsym = ee * k * (2 * p1 * p2 * uu + (s1 * p2 ^ 2 + s2 * p1 ^ 2) * uu ^ 2) / (1 - s1 * s2 * uu ^ 2))
    (ebsym : bsym = (s1 * p2 / p1 + s2 * p1 / p2) / 2)
    (ek0sym : k0sym = 96 * π * ee * p1 * p2 / (exp 2 * AA)) :
    12 * π * hh ^ 2 * Wsym / AA = k0sym / k * exp 2 / 4 * (k * hh) ^ 2 * uu * (1 + bsym * uu) / (1 - s1 * s2 * uu ^ 2) := by
  subst ek0sym ebsym eWsym euu
  field_simp
  ring

/-- For positive x, d0 and et, the logarithm of the correction factor (1 + lam·d0·exp(−x))/(1 − lam·et·exp(−2x)) has the derivative d0·exp(−x) + et·exp(−2x) with respect to lam at lam = 0. -/
theorem first_order_coefficient_of_log_correction_factor (x d0 et : ℝ) (hx : 0 < x) (hd0 : 0 < d0) (het : 0 < et)
    (hne : 1 - 0 * et * exp ((-2) * x) ≠ 0) :
    deriv (fun lam ↦ log ((1 + lam * d0 * exp (-x)) / (1 - lam * et * exp ((-2) * x)))) 0 = d0 * exp (-x) + et * exp ((-2) * x) := by
  have hder : HasDerivAt (fun lam ↦ log ((1 + lam * d0 * exp (-x)) / (1 - lam * et * exp ((-2) * x)))) _ 0 :=
    (((((hasDerivAt_id' _).mul_const d0).mul_const (exp (-x))).const_add 1).fun_div ((((hasDerivAt_id' _).mul_const et).mul_const (exp ((-2) * x))).const_sub 1) (by positivity)).log (by positivity)
  rw [hder.deriv]
  ring

/-- At fixed gap, the derivative of the double-layer energy per area with respect to the sphere's reflection coefficient s1 is ee·k·uu²·am2². -/
theorem energy_derivative_in_sphere_reflection_coefficient (k hh ee p1 p2 s1 s2 uu am2 : ℝ) (hk : 0 < k) (hhh : 0 < hh) (hee : 0 < ee)
    (hp1 : 0 < p1) (hp2 : 0 < p2) (hs1 : 0 < s1) (hs2 : 0 < s2)
    (hne : 1 - s1 * s2 * uu ^ 2 ≠ 0) (hne1 : 1 - s1 * s2 * (exp ((-k) * hh)) ^ 2 ≠ 0)
    (euu : uu = exp ((-k) * hh)) (eam2 : am2 = (p2 + s2 * uu * p1) / (1 - s1 * s2 * uu ^ 2)) :
    deriv (fun s1 ↦ ee * k * (2 * p1 * p2 * exp ((-k) * hh) + (s1 * p2 ^ 2 + s2 * p1 ^ 2) * (exp ((-k) * hh)) ^ 2) / (1 - s1 * s2 * (exp ((-k) * hh)) ^ 2)) s1 = ee * k * uu ^ 2 * am2 ^ 2 := by
  subst eam2 euu
  have hder : HasDerivAt (fun s1 ↦ ee * k * (2 * p1 * p2 * exp ((-k) * hh) + (s1 * p2 ^ 2 + s2 * p1 ^ 2) * (exp ((-k) * hh)) ^ 2) / (1 - s1 * s2 * (exp ((-k) * hh)) ^ 2)) _ s1 :=
    ((((((hasDerivAt_id' _).mul_const (p2 ^ 2)).add_const (s2 * p1 ^ 2)).mul_const ((exp ((-k) * hh)) ^ 2)).const_add (2 * p1 * p2 * exp ((-k) * hh))).const_mul (ee * k)).fun_div ((((hasDerivAt_id' _).mul_const s2).mul_const ((exp ((-k) * hh)) ^ 2)).const_sub 1) hne1
  rw [hder.deriv]
  field_simp
  ring

/-- At fixed gap, the derivative of the double-layer energy per area with respect to the plate's reflection coefficient s2 is ee·k·uu²·am1². -/
theorem energy_derivative_in_plate_reflection_coefficient (k hh ee p1 p2 s1 s2 uu am1 : ℝ) (hk : 0 < k) (hhh : 0 < hh) (hee : 0 < ee)
    (hp1 : 0 < p1) (hp2 : 0 < p2) (hs1 : 0 < s1) (hs2 : 0 < s2)
    (hne : 1 - s1 * s2 * uu ^ 2 ≠ 0) (hne1 : 1 - s1 * s2 * (exp ((-k) * hh)) ^ 2 ≠ 0)
    (euu : uu = exp ((-k) * hh)) (eam1 : am1 = (p1 + s1 * uu * p2) / (1 - s1 * s2 * uu ^ 2)) :
    deriv (fun s2 ↦ ee * k * (2 * p1 * p2 * exp ((-k) * hh) + (s1 * p2 ^ 2 + s2 * p1 ^ 2) * (exp ((-k) * hh)) ^ 2) / (1 - s1 * s2 * (exp ((-k) * hh)) ^ 2)) s2 = ee * k * uu ^ 2 * am1 ^ 2 := by
  subst eam1 euu
  have hder : HasDerivAt (fun s2 ↦ ee * k * (2 * p1 * p2 * exp ((-k) * hh) + (s1 * p2 ^ 2 + s2 * p1 ^ 2) * (exp ((-k) * hh)) ^ 2) / (1 - s1 * s2 * (exp ((-k) * hh)) ^ 2)) _ s2 :=
    ((((((hasDerivAt_id' _).mul_const (p1 ^ 2)).const_add (s1 * p2 ^ 2)).mul_const ((exp ((-k) * hh)) ^ 2)).const_add (2 * p1 * p2 * exp ((-k) * hh))).const_mul (ee * k)).fun_div ((((hasDerivAt_id' _).const_mul s1).mul_const ((exp ((-k) * hh)) ^ 2)).const_sub 1) hne1
  rw [hder.deriv]
  field_simp
  ring

end DoubleLayerRepulsionBetweenASphere
